import Mathlib

/-!
# Radial resistivity variation from an uneven solute layer in crystal growth

A crystal grows steadily at speed v from a melt with one dopant. Next to the interface lies a melt layer of thickness b, which varies with radius. In it, solute moves only along the growth axis, by diffusion with coefficient D and by the growth motion. The mixed melt beyond has dopant concentration Cb. Crystal and melt have equal densities; v and Cb are the same at every radius.

Cz is the dopant concentration in the layer at distance z from the interface, and Cs that in the crystal. k is the equilibrium segregation coefficient, the ratio of Cs to the melt concentration at the interface; Ks = Cs/Cb is the effective one. x = vb/D is the dimensionless layer thickness.

The dopant is a fully ionised donor and only electrons carry current. rhos is the crystal's resistivity, and mu is the elementary charge times the constant electron mobility.
-/

open Real

namespace RadialResistivityVariationFromAnUneven

/-- The exponential concentration profile in the layer satisfies the steady-state solute balance D dC/dz + vC = vCs. -/
theorem layer_profile_satisfies_steady_flux_balance (z v D b k Cb Ks Cs Cz : ℝ) (hz : 0 < z) (hv : 0 < v) (hD : 0 < D) (hb : 0 < b)
    (hk : 0 < k) (hCb : 0 < Cb) (hne : k + (1 - k) * exp ((-v) * b / D) ≠ 0)
    (eKs : Ks = k / (k + (1 - k) * exp ((-v) * b / D))) (eCs : Cs = Ks * Cb)
    (eCz : Cz = Cs + (Cb - Cs) * exp (v * (b - z) / D)) :
    D * deriv (fun z ↦ k / (k + (1 - k) * exp ((-v) * b / D)) * Cb + (Cb - k / (k + (1 - k) * exp ((-v) * b / D)) * Cb) * exp (v * (b - z) / D)) z + v * Cz = v * Cs := by
  subst eCz eCs eKs
  have hder : HasDerivAt (fun z ↦ k / (k + (1 - k) * exp ((-v) * b / D)) * Cb + (Cb - k / (k + (1 - k) * exp ((-v) * b / D)) * Cb) * exp (v * (b - z) / D)) _ z :=
    (((((hasDerivAt_id' _).const_sub b).const_mul v).div_const D).exp.const_mul (Cb - k / (k + (1 - k) * exp ((-v) * b / D)) * Cb)).const_add (k / (k + (1 - k) * exp ((-v) * b / D)) * Cb)
  rw [hder.deriv]
  field_simp
  ring

/-- At the outer edge of the layer, z = b, the concentration profile takes the bulk value Cb. -/
theorem layer_profile_equals_bulk_concentration_at_outer_edge (v D b k Cb : ℝ) (hv : 0 < v) (hD : 0 < D) (hb : 0 < b) (hk : 0 < k) (hCb : 0 < Cb)
    (hne : k + (1 - k) * exp ((-v) * b / D) ≠ 0) :
    k / (k + (1 - k) * exp ((-v) * b / D)) * Cb + (Cb - k / (k + (1 - k) * exp ((-v) * b / D)) * Cb) * exp (v * (b - b) / D) = Cb := by
  norm_num

/-- The derivative of the effective segregation coefficient with respect to layer thickness, divided by the coefficient itself, is (1 − Ks)v/D. -/
theorem relative_change_of_effective_segregation_with_layer_thickness (v D b k Ks : ℝ) (hv : 0 < v) (hD : 0 < D) (hb : 0 < b) (hk : 0 < k)
    (hne : k + (1 - k) * exp ((-v) * b / D) ≠ 0) (hne1 : Ks ≠ 0)
    (eKs : Ks = k / (k + (1 - k) * exp ((-v) * b / D))) :
    deriv (fun b ↦ k / (k + (1 - k) * exp ((-v) * b / D))) b / Ks = (1 - Ks) * v / D := by
  subst eKs
  have hder : HasDerivAt (fun b ↦ k / (k + (1 - k) * exp ((-v) * b / D))) _ b :=
    (hasDerivAt_const _ k).fun_div (((((hasDerivAt_id' _).const_mul (-v)).div_const D).exp.const_mul (1 - k)).const_add k) hne
  rw [hder.deriv]
  grind

/-- The derivative of the resistivity with respect to layer thickness, divided by the resistivity itself, is −(1 − Ks)v/D. -/
theorem relative_change_of_resistivity_with_layer_thickness (v D b k Cb mu Ks rhos : ℝ) (hv : 0 < v) (hD : 0 < D) (hb : 0 < b) (hk : 0 < k)
    (hCb : 0 < Cb) (hmu : 0 < mu) (hne : k + (1 - k) * exp ((-v) * b / D) ≠ 0)
    (hne1 : mu * Ks * Cb ≠ 0) (hne2 : rhos ≠ 0)
    (hne3 : mu * (k / (k + (1 - k) * exp ((-v) * b / D))) * Cb ≠ 0)
    (eKs : Ks = k / (k + (1 - k) * exp ((-v) * b / D))) (erhos : rhos = 1 / (mu * Ks * Cb)) :
    deriv (fun b ↦ 1 / (mu * (k / (k + (1 - k) * exp ((-v) * b / D))) * Cb)) b / rhos = (-(1 - Ks)) * v / D := by
  subst erhos eKs
  have hder : HasDerivAt (fun b ↦ 1 / (mu * (k / (k + (1 - k) * exp ((-v) * b / D))) * Cb)) _ b :=
    (hasDerivAt_const _ 1).fun_div ((((hasDerivAt_const _ k).fun_div (((((hasDerivAt_id' _).const_mul (-v)).div_const D).exp.const_mul (1 - k)).const_add k) hne).const_mul mu).mul_const Cb) hne3
  rw [hder.deriv]
  grind

/-- The sensitivity x(1 − Ks), which is the relative fall in resistivity per relative increase in layer thickness, has the slope 1 − k with respect to x at x = 0. -/
theorem slope_of_resistivity_sensitivity_at_zero_layer_thickness (k : ℝ) (hk : 0 < k) (hne : k + (1 - k) * exp (-0) ≠ 0) :
    deriv (fun x ↦ x * (1 - k / (k + (1 - k) * exp (-x)))) 0 = 1 - k := by
  have hder : HasDerivAt (fun x ↦ x * (1 - k / (k + (1 - k) * exp (-x)))) _ 0 :=
    (hasDerivAt_id' _).fun_mul (((hasDerivAt_const _ k).fun_div (((hasDerivAt_id' _).fun_neg.exp.const_mul (1 - k)).const_add k) (by positivity)).const_sub 1)
  rw [hder.deriv]
  norm_num

end RadialResistivityVariationFromAnUneven
